import Mathlib

/-!
# Particle level in a recirculating room: the correct balance and a wrong dilution formula

A well-mixed room of volume vv receives the supply flow q and contains a source of g particles per unit time. A fraction ms of the outflow is exhausted and replaced by outside air of level co (particles per volume), which passes a prefilter of penetration (fraction transmitted) pz. This air and the returned air pass a final filter of penetration ps. Parameters and air density are constant; deposition, coagulation, leakage and duct transit time are neglected.

Outside particles enter at the rate gos = ms·ps·pz·q·co, and Ds = 1 − ps·(1 − ms). The correct steady level is Ct = (g + gos)/(q·Ds). The wrong level Cw = (g/ms + gos)/(q·Ds) results from diluting the source with the outside-air flow ms·q instead of q. Ctr is the level at time t, starting from cini.
-/

open Real

namespace ParticleLevelInARecirculatingRoom

/-- At the wrong level Cw, the rate of removal by the exhaust and the final filter exceeds the rate g + gos at which particles appear by (1 − ms)·g/ms. -/
theorem wrong_level_gives_removal_surplus (g q co ms ps pz Ds gos Cw : ℝ) (hg : 0 < g) (hq : 0 < q) (hco : 0 < co) (hms : 0 < ms)
    (hps : 0 < ps) (hpz : 0 < pz) (hne : q * Ds ≠ 0) (eDs : Ds = 1 - ps * (1 - ms))
    (egos : gos = ms * ps * pz * q * co) (eCw : Cw = (g / ms + gos) / (q * Ds)) :
    ms * q * Cw + (1 - ps) * (1 - ms) * q * Cw - (g + gos) = (1 - ms) * g / ms := by
  subst eCw egos eDs
  grind

/-- With a perfect final filter (ps = 0), the wrong formula gives g/(ms·q), which depends on the outside-air fraction. -/
theorem wrong_level_with_perfect_final_filter (g q co ms pz : ℝ) (hg : 0 < g) (hq : 0 < q) (hco : 0 < co) (hms : 0 < ms) (hpz : 0 < pz)
    (hne : q * (1 - 0 * (1 - ms)) ≠ 0) :
    (g / ms + ms * 0 * pz * q * co) / (q * (1 - 0 * (1 - ms))) = g / (ms * q) := by
  ring

/-- With no final filter (ps = 1), the wrong formula gives pz·co + g/(ms²·q). -/
theorem wrong_level_without_final_filter (g q co ms pz : ℝ) (hg : 0 < g) (hq : 0 < q) (hco : 0 < co) (hms : 0 < ms) (hpz : 0 < pz)
    (hne : q * (1 - 1 * (1 - ms)) ≠ 0) :
    (g / ms + ms * 1 * pz * q * co) / (q * (1 - 1 * (1 - ms))) = pz * co + g / (ms ^ 2 * q) := by
  grind

/-- With no internal source (g = 0), the wrong formula and the correct one give the same level. -/
theorem wrong_level_eq_steady_level_without_source (q co ms ps pz : ℝ) (hq : 0 < q) (hco : 0 < co) (hms : 0 < ms) (hps : 0 < ps)
    (hpz : 0 < pz) (hne : q * (1 - ps * (1 - ms)) ≠ 0) :
    (0 / ms + ms * ps * pz * q * co) / (q * (1 - ps * (1 - ms))) = (0 + ms * ps * pz * q * co) / (q * (1 - ps * (1 - ms))) := by
  ring

/-- With no recirculation (ms = 1), the wrong formula and the correct one give the same level. -/
theorem wrong_level_eq_steady_level_without_recirculation (g q co ps pz : ℝ) (hg : 0 < g) (hq : 0 < q) (hco : 0 < co) (hps : 0 < ps) (hpz : 0 < pz)
    (hne : q * (1 - ps * (1 - 1)) ≠ 0) :
    (g / 1 + 1 * ps * pz * q * co) / (q * (1 - ps * (1 - 1))) = (g + 1 * ps * pz * q * co) / (q * (1 - ps * (1 - 1))) := by
  ring

/-- For t > 0, the level Ctr = Ct + (cini − Ct)·exp(−t·q·Ds/vv) satisfies the particle balance of the room: vv times its time derivative equals the source g, plus the inflow q·ps·(ms·pz·co + (1 − ms)·Ctr) with the supply air, minus the outflow q·Ctr. -/
theorem exponential_transient_satisfies_room_balance (g q co vv t cini ms ps pz Ds gos Ct Ctr : ℝ) (hg : 0 < g) (hq : 0 < q) (hco : 0 < co)
    (hvv : 0 < vv) (ht : 0 < t) (hcini : 0 < cini) (hms : 0 < ms) (hps : 0 < ps)
    (hpz : 0 < pz) (hne : q * Ds ≠ 0) (hne1 : q * (1 - ps * (1 - ms)) ≠ 0)
    (eDs : Ds = 1 - ps * (1 - ms)) (egos : gos = ms * ps * pz * q * co)
    (eCt : Ct = (g + gos) / (q * Ds))
    (eCtr : Ctr = Ct + (cini - Ct) * exp ((-t) * q * Ds / vv)) :
    vv * deriv (fun t ↦ (g + ms * ps * pz * q * co) / (q * (1 - ps * (1 - ms))) + (cini - (g + ms * ps * pz * q * co) / (q * (1 - ps * (1 - ms)))) * exp ((-t) * q * (1 - ps * (1 - ms)) / vv)) t = g + q * ps * (ms * pz * co + (1 - ms) * Ctr) - q * Ctr := by
  subst eCtr eCt egos eDs
  have hder : HasDerivAt (fun t ↦ (g + ms * ps * pz * q * co) / (q * (1 - ps * (1 - ms))) + (cini - (g + ms * ps * pz * q * co) / (q * (1 - ps * (1 - ms)))) * exp ((-t) * q * (1 - ps * (1 - ms)) / vv)) _ t :=
    (((((hasDerivAt_id' _).fun_neg.mul_const q).mul_const (1 - ps * (1 - ms))).div_const vv).exp.const_mul (cini - (g + ms * ps * pz * q * co) / (q * (1 - ps * (1 - ms))))).const_add ((g + ms * ps * pz * q * co) / (q * (1 - ps * (1 - ms))))
  rw [hder.deriv]
  grind

/-- At t = 0, the exponential expression for the room level equals the initial level cini. -/
theorem exponential_transient_starts_at_initial_level (g q co vv cini ms ps pz : ℝ) (hg : 0 < g) (hq : 0 < q) (hco : 0 < co) (hvv : 0 < vv)
    (hcini : 0 < cini) (hms : 0 < ms) (hps : 0 < ps) (hpz : 0 < pz)
    (hne : q * (1 - ps * (1 - ms)) ≠ 0) :
    (g + ms * ps * pz * q * co) / (q * (1 - ps * (1 - ms))) + (cini - (g + ms * ps * pz * q * co) / (q * (1 - ps * (1 - ms)))) * exp ((-0) * q * (1 - ps * (1 - ms)) / vv) = cini := by
  norm_num

/-- With τ = vv/(q·Ds), the number of particles in the room according to the wrong formula is vv·Cw = g·τ/ms + gos·τ. The internal source is multiplied by the time τ/ms and the input from outside by τ. -/
theorem wrong_particle_count_in_terms_of_residence_time (g q co vv ms ps pz Ds gos Cw : ℝ) (hg : 0 < g) (hq : 0 < q) (hco : 0 < co)
    (hvv : 0 < vv) (hms : 0 < ms) (hps : 0 < ps) (hpz : 0 < pz) (hne : q * Ds ≠ 0)
    (eDs : Ds = 1 - ps * (1 - ms)) (egos : gos = ms * ps * pz * q * co)
    (eCw : Cw = (g / ms + gos) / (q * Ds)) :
    vv * Cw = g * (vv / (q * Ds)) / ms + gos * vv / (q * Ds) := by
  subst eCw egos eDs
  ring

/-- At the correct steady level Ct, the exhaust and the final filter together remove particles from the room's outflow at exactly the rate g + gos at which they appear. -/
theorem steady_level_balances_removal_and_input (g q co ms ps pz Ds gos Ct : ℝ) (hg : 0 < g) (hq : 0 < q) (hco : 0 < co) (hms : 0 < ms)
    (hps : 0 < ps) (hpz : 0 < pz) (hne : q * Ds ≠ 0) (eDs : Ds = 1 - ps * (1 - ms))
    (egos : gos = ms * ps * pz * q * co) (eCt : Ct = (g + gos) / (q * Ds)) :
    ms * q * Ct + (1 - ps) * (1 - ms) * q * Ct = g + gos := by
  subst eCt egos eDs
  grind

/-- With a perfect final filter (ps = 0), the correct steady level is g/q, independent of the outside-air fraction. -/
theorem steady_level_with_perfect_final_filter (g q co ms pz : ℝ) (hg : 0 < g) (hq : 0 < q) (hco : 0 < co) (hms : 0 < ms) (hpz : 0 < pz)
    (hne : q * (1 - 0 * (1 - ms)) ≠ 0) :
    (g + ms * 0 * pz * q * co) / (q * (1 - 0 * (1 - ms))) = g / q := by
  ring

/-- With no final filter (ps = 1), the correct steady level is the level pz·co of the prefiltered outside air plus g/(ms·q). -/
theorem steady_level_without_final_filter (g q co ms pz : ℝ) (hg : 0 < g) (hq : 0 < q) (hco : 0 < co) (hms : 0 < ms) (hpz : 0 < pz)
    (hne : q * (1 - 1 * (1 - ms)) ≠ 0) :
    (g + ms * 1 * pz * q * co) / (q * (1 - 1 * (1 - ms))) = pz * co + g / (ms * q) := by
  grind

end ParticleLevelInARecirculatingRoom
